import Mathlib

/-!
# Thermal dispersion interaction of two atoms

Two identical atoms, modelled as isotropic undamped oscillators with resonance frequency ω₀ and static polarizability volume a, are a distance r apart in blackbody radiation; kt is k_BT and hc is ħc. The following are premises. At imaginary frequency iu, with x = ur/c, the dipole field tensor has the eigenvalue 2(1+x)exp(−x)/r³ along the interatomic axis. To second order in a, the interaction free energy is −2·kt·a²·S/r⁶. The Matsubara sum S adds h(n·ts) over n ≥ 0, with half weight for n = 0, where

h(x) = exp(−2x)(3+6x+5x²+2x³+x⁴)/(1+et²x²)²,

ts = 2π·r·kt/hc and et = c/(ω₀r). At low temperature, the Euler–Maclaurin expansion of S consists of an integral term, giving the zero-temperature energy, and thermal terms beginning with −h₅·ts⁵/252 + h₇·ts⁷/240. Here h₅ = −22/15 and h₇ = −92/105 + 44·et²/15 are the Taylor coefficients of x⁵ and x⁷ in h.
-/

open Real

namespace ThermalDispersionInteractionOfTwoAtoms

/-- For x > 0, the factor (1+x)exp(−x) in the dipole field along the interatomic axis has the derivative −x·exp(−x) with respect to x. -/
theorem deriv_longitudinal_field_factor (x : ℝ) (hx : 0 < x) :
    deriv (fun x ↦ (1 + x) * exp (-x)) x = (-x) * exp (-x) := by
  have hder : HasDerivAt (fun x ↦ (1 + x) * exp (-x)) _ x :=
    ((hasDerivAt_id' _).const_add 1).fun_mul (hasDerivAt_id' _).fun_neg.exp
  rw [hder.deriv]
  ring

/-- At zero frequency the Matsubara summand, before its half weight is applied, is h(0) = 3 for every positive et. -/
theorem matsubara_summand_at_zero_frequency_eq_three (et : ℝ) (het : 0 < et) (hne : (1 + et ^ 2 * 0 ^ 2) ^ 2 ≠ 0) :
    exp ((-2) * 0) * (3 + 6 * 0 + 5 * 0 ^ 2 + 2 * 0 ^ 3 + 0 ^ 4) / (1 + et ^ 2 * 0 ^ 2) ^ 2 = 3 := by
  norm_num

/-- With h₅ = −22/15, the Euler–Maclaurin term −h₅·ts⁵/252 of S equals 11·ts⁵/1890. -/
theorem leading_thermal_term_of_matsubara_sum (ts : ℝ) (hts : 0 < ts) :
    (-((-22) / 15)) * ts ^ 5 / 252 = 11 * ts ^ 5 / 1890 := by
  ring

/-- The Euler–Maclaurin term h₇·ts⁷/240, divided by the leading thermal term 11·ts⁵/1890, equals −(69/110)·ts² + (21/10)·(et·ts)². -/
theorem ratio_of_next_to_leading_thermal_term (et ts : ℝ) (het : 0 < et) (hts : 0 < ts) :
    ((-92) / 105 + 44 * et ^ 2 / 15) * ts ^ 7 / 240 / (11 * ts ^ 5 / 1890) = (-69) * ts ^ 2 / 110 + 21 * (et * ts) ^ 2 / 10 := by
  field_simp
  ring

/-- The prefactor −2·kt·a²/r⁶ of the free energy times the leading thermal term 11·ts⁵/1890, with ts = 2π·r·kt/hc, equals −352π⁵·kt⁶·a²/(945·hc⁵·r). -/
theorem leading_thermal_term_of_free_energy (a kt hc r : ℝ) (ha : 0 < a) (hkt : 0 < kt) (hhc : 0 < hc) (hr : 0 < r) :
    (-2) * kt * a ^ 2 / r ^ 6 * (11 / 1890) * (2 * π * r * kt / hc) ^ 5 = (-352) * π ^ 5 * kt ^ 6 * a ^ 2 / (945 * hc ^ 5 * r) := by
  field_simp
  ring

end ThermalDispersionInteractionOfTwoAtoms
